import Mathlib

/-!
# Transition-state rules for a one-orbital atom model

An orbital proportional to e^(−ζr) around a nucleus of charge number Zn has occupation n, between 0 (empty) and 1 (filled). Lengths are in bohr and energies in hartree. The energy consists of the kinetic energy nζ²/2, the nuclear attraction −nZnζ and the Hartree energy cc·n²ζ, with self-interaction kept and cc = 5/16. It is stationary in ζ at ζ = Zn − cc·n, where it equals −n(Zn − cc·n)²/2. The level energy em is the expectation value of the one-electron Hamiltonian in this orbital, em = −Zn²/2 + 2cc·Zn·n − 3cc²n²/2. The binding energy is the energy at n = 0 minus that at n = 1, (Zn − cc)²/2, with the removed electron at zero energy.
-/

open Real

namespace TransitionStateRulesForAOne

/-- The derivative of the energy −n(Zn − cc·n)²/2 with respect to the occupation n is the level energy em. -/
theorem deriv_energy_eq_level_energy (n Zn cc em : ℝ) (hn : 0 < n) (hZn : 0 < Zn) (hcc : 0 < cc)
    (eem : em = (-Zn ^ 2) / 2 + 2 * cc * Zn * n - 3 * cc ^ 2 * n ^ 2 / 2) :
    deriv (fun n ↦ (-n) * (Zn - cc * n) ^ 2 / 2) n = em := by
  subst eem
  have hder : HasDerivAt (fun n ↦ (-n) * (Zn - cc * n) ^ 2 / 2) _ n :=
    ((hasDerivAt_id' _).fun_neg.fun_mul ((((hasDerivAt_id' _).const_mul cc).const_sub Zn).fun_pow 2)).div_const 2
  rw [hder.deriv]
  ring

/-- Minus the level energy at half occupation equals the binding energy (Zn − cc)²/2 less cc²/8. -/
theorem neg_level_energy_at_half_eq_binding_energy_sub (Zn cc : ℝ) (hZn : 0 < Zn) (hcc : 0 < cc) :
    -((-Zn ^ 2) / 2 + 2 * cc * Zn * (1 / 2) - 3 * cc ^ 2 * (1 / 2) ^ 2 / 2) = (Zn - cc) ^ 2 / 2 - cc ^ 2 / 8 := by
  ring

/-- Minus the weighted mean of the level energies at n = 1 (weight 1/4) and n = 1/3 (weight 3/4) equals the binding energy (Zn − cc)²/2. -/
theorem two_point_rule_eq_binding_energy (Zn cc : ℝ) (hZn : 0 < Zn) (hcc : 0 < cc) :
    (-((-Zn ^ 2) / 2 + 2 * cc * Zn * 1 - 3 * cc ^ 2 * 1 ^ 2 / 2 + 3 * ((-Zn ^ 2) / 2 + 2 * cc * Zn * (1 / 3) - 3 * cc ^ 2 * (1 / 3) ^ 2 / 2))) / 4 = (Zn - cc) ^ 2 / 2 := by
  ring

end TransitionStateRulesForAOne
